import Mathlib

/-!
# Parity in the coupling for a two-state model of the N₂ vibration with a cubic term

The N₂ stretch is modelled by H = p²/(2μ) + kx²/2 + λcx³, with bond displacement x, momentum p, reduced mass μ, force constant k, cubic coefficient c and real dimensionless λ. Only the two lowest oscillator states |0⟩ and |1⟩ are kept. With ω = √(k/μ), their spacing is Δ = ħω, ℓ = ⟨0|x|1⟩ = √(ħ/(2μω)), and their coupling is λv with v = 3cℓ³.

In the theorems, z = λv/Δ is the dimensionless coupling and ss = √(1 + 4z²). The closed-form solution for the lower level is taken as a premise: ee = (1 − ss)/2 is its energy shift from Δ/2 in units of Δ, and tt = −2z/(1 + ss) is the mixing coefficient in its unnormalised eigenvector |0⟩ + tt|1⟩. Its mean displacement is ⟨x⟩ = ℓ·2tt/(1 + tt²). Reversing λ reverses z.
-/

open Real

namespace ParityInTheCouplingForA

/-- The energy shift ee = (1 − √(1 + 4z²))/2 of the lower level is unchanged when the coupling z is replaced by −z. -/
theorem lower_level_shift_even_in_coupling (z ss ee : ℝ) (ess : ss = √(1 + 4 * z ^ 2)) (eee : ee = (1 - ss) / 2) :
    (1 - √(1 + 4 * (-z) ^ 2)) / 2 = ee := by
  subst eee ess
  ring

/-- The mixing coefficient tt = −2z/(1 + √(1 + 4z²)) of the lower state changes sign when the coupling z is replaced by −z. -/
theorem mixing_coefficient_odd_in_coupling (z ss tt : ℝ) (hne : 1 + ss ≠ 0) (hne1 : 1 + √(1 + 4 * (-z) ^ 2) ≠ 0)
    (ess : ss = √(1 + 4 * z ^ 2)) (ett : tt = (-2) * z / (1 + ss)) :
    (-2) * (-z) / (1 + √(1 + 4 * (-z) ^ 2)) = -tt := by
  subst ett ess
  ring

/-- The mean displacement of the lower state in units of ℓ, 2tt/(1 + tt²), equals −2z/√(1 + 4z²). -/
theorem mean_displacement_closed_form (z ss tt : ℝ) (hne : 1 + ss ≠ 0) (hne1 : 1 + tt ^ 2 ≠ 0) (hne2 : ss ≠ 0)
    (ess : ss = √(1 + 4 * z ^ 2)) (ett : tt = (-2) * z / (1 + ss)) :
    2 * tt / (1 + tt ^ 2) = (-2) * z / ss := by
  subst ett ess
  grind

end ParityInTheCouplingForA
